import Mathlib

/-!
# Diabatic crossing and inverted-region transmission in electron hopping

An electron hops between two localized sites in a solid. A dimensionless classical coordinate x describes the lattice distortion. With the electron on site 1 or site 2, the diabatic energies are U₁ = lam·x² and U₂ = lam·(1 − x)² + dG, where lam > 0 is the reorganization energy and dG is the product minimum minus the reactant minimum.

P is the probability that one passage through the crossing switches the system to the other diabatic curve. In the inverted region, dG < −lam, an arrival passes the crossing twice with the same P. Electronic phase is lost between the passages, so probabilities are combined. The electron is transferred if exactly one passage switches curves, which gives the transmission coefficient 2P(1 − P).
-/

open Real

namespace DiabaticCrossingAndInvertedRegionTransmission

/-- At x = (lam + dG)/(2·lam), the diabatic energies U₁ and U₂ are equal. -/
theorem diabatic_energies_eq_at_crossing (lam dG : ℝ) (hlam : 0 < lam) :
    lam * ((lam + dG) / (2 * lam)) ^ 2 = lam * (1 - (lam + dG) / (2 * lam)) ^ 2 + dG := by
  field_simp
  ring

/-- The energy U₁ at the crossing point x = (lam + dG)/(2·lam), measured from the reactant minimum, is (lam + dG)²/(4·lam). -/
theorem crossing_height_eq (lam dG : ℝ) (hlam : 0 < lam) :
    lam * ((lam + dG) / (2 * lam)) ^ 2 = (lam + dG) ^ 2 / (4 * lam) := by
  field_simp
  ring

/-- The derivative of the energy gap U₁ − U₂ with respect to x is 2·lam at every x. -/
theorem deriv_diabatic_gap_eq_two_mul_lam (lam x dG : ℝ) (hlam : 0 < lam) :
    deriv (fun x ↦ lam * x ^ 2 - lam * (1 - x) ^ 2 - dG) x = 2 * lam := by
  have hder : HasDerivAt (fun x ↦ lam * x ^ 2 - lam * (1 - x) ^ 2 - dG) _ x :=
    ((((hasDerivAt_id' _).fun_pow 2).const_mul lam).fun_sub ((((hasDerivAt_id' _).const_sub 1).fun_pow 2).const_mul lam)).sub_const dG
  rw [hder.deriv]
  ring

/-- The transmission coefficient of the inverted region, 2P(1 − P), equals 1/2 − 2(P − 1/2)². -/
theorem inverted_transmission_eq_half_sub_square (P : ℝ) (hP : 0 < P) :
    2 * P * (1 - P) = 1 / 2 - 2 * (P - 1 / 2) ^ 2 := by
  ring

end DiabaticCrossingAndInvertedRegionTransmission
